import Mathlib

/-!
# Energy transfer and sputtering threshold for light ions

A light ion of mass M₁ enters a solid along the surface normal. It is turned round by a subsurface atom and then strikes a surface atom outward. Both atoms have mass M₂ ≥ 2M₁ and are free and at rest when struck; their positions are unrestricted. The collisions are elastic and nonrelativistic. To escape, the surface atom must cross a planar barrier that takes the energy U from its normal motion. The threshold ion energy in this model is U/(g(1 − g)).

Here m = M₂/M₁, r = M₁/M₂, and g = 4r/(1 + r)² = 4m/(1 + m)² is the fraction of its energy that an ion passes on in a head-on collision. For a single collision, v is the ion's speed before it, w2 is the struck atom's recoil speed, and a and b are the angles of the ion's velocity and of the recoil, measured in their common plane from the same axis.
-/

open Real

namespace EnergyTransferAndSputteringThresholdFor

/-- If the struck atom recoils with speed 2v cos(a − b)/(1 + m), its kinetic energy is the ion's energy before the collision times 4m/(1 + m)² and cos²(a − b). Both energies are written here in units of M₁/2. -/
theorem recoil_energy_from_recoil_speed (m a b v w2 : ℝ) (hm : 0 < m) (ha : 0 < a) (hb : 0 < b) (hv : 0 < v)
    (ew2 : w2 = 2 * v * cos (a - b) / (1 + m)) :
    m * w2 ^ 2 = 4 * m / (1 + m) ^ 2 * v ^ 2 * (cos (a - b)) ^ 2 := by
  subst ew2
  field_simp
  ring

/-- The energy fraction ((m − 1)/(m + 1))² that an ion keeps when it is reflected straight back equals one minus the head-on transfer fraction 4m/(1 + m)². -/
theorem backscattered_energy_fraction_eq_one_sub_transfer (m : ℝ) (hm : 0 < m) :
    ((m - 1) / (m + 1)) ^ 2 = 1 - 4 * m / (1 + m) ^ 2 := by
  field_simp
  ring

/-- The ratio of threshold energy to barrier energy, 1/(g(1 − g)), equals (1 + r)⁴/(4r(1 − r)²) in terms of the mass ratio r. -/
theorem threshold_over_barrier_eq_mass_ratio_form (r g : ℝ) (hr : 0 < r) (hne : g * (1 - g) ≠ 0) (hne1 : 4 * r * (1 - r) ^ 2 ≠ 0)
    (eg : g = 4 * r / (1 + r) ^ 2) :
    1 / (g * (1 - g)) = (1 + r) ^ 4 / (4 * r * (1 - r) ^ 2) := by
  subst eg
  field_simp
  ring

end EnergyTransferAndSputteringThresholdFor
